import Mathlib

/-!
# Hole count and sheet resistance of a boron layer with an exponential tail

A p-type boron layer lies in n-type silicon with uniform donor concentration C. From the surface down, its active boron concentration is a plateau of value n, followed by an exponential tail of decay length L. The junction, at depth X below the surface, is where the boron concentration has fallen to C. The ratio n/C is called r, and log is the natural logarithm.

The hole mobility is the same at every depth, so the sheet resistance is inversely proportional to the number of holes per area above the junction. The gross count takes one hole per active boron atom, which gives n·(X − L·(log r − 1 + 1/r)) if the plateau reaches at least zero depth. The net count subtracts the donors, C·X per area. A box profile has concentration n all the way down to the junction.
-/

open Real

namespace HoleCountAndSheetResistanceOf

/-- The factor log r − 1 + 1/r, which multiplied by L gives the depth lost to the tail in the gross count, has the derivative (r − 1)/r² with respect to the concentration ratio r. -/
theorem deriv_tail_deficit_factor (r : ℝ) (hr : 0 < r) :
    deriv (fun r ↦ log r - 1 + 1 / r) r = (r - 1) / r ^ 2 := by
  have hder : HasDerivAt (fun r ↦ log r - 1 + 1 / r) _ r :=
    (((hasDerivAt_id' _).log (by positivity)).sub_const 1).fun_add ((hasDerivAt_const _ 1).fun_div (hasDerivAt_id' _) (by positivity))
  rw [hder.deriv]
  field_simp
  ring

/-- When the junction depth is L·log r, so that the plateau has just vanished, the gross-count sheet resistance divided by that of a box profile of the same depth is r·log r/(r − 1). -/
theorem resistance_ratio_to_box_at_vanishing_plateau (L r : ℝ) (hL : 0 < L) (hr : 0 < r) (hne : L * log r - L * (log r - 1 + 1 / r) ≠ 0)
    (hne1 : r - 1 ≠ 0) :
    L * log r / (L * log r - L * (log r - 1 + 1 / r)) = r * log r / (r - 1) := by
  grind

/-- With the junction depth, plateau concentration and decay length held fixed, the derivative of the net hole count per area with respect to the donor concentration C is n·L/C − L − X. -/
theorem deriv_net_hole_count_wrt_donor_concentration (L n X C : ℝ) (hL : 0 < L) (hn : 0 < n) (hX : 0 < X) (hC : 0 < C) :
    deriv (fun C ↦ n * (X - L * (log (n / C) - 1 + C / n)) - C * X) C = n * L / C - L - X := by
  have hder : HasDerivAt (fun C ↦ n * (X - L * (log (n / C) - 1 + C / n)) - C * X) _ C :=
    ((((((((hasDerivAt_const _ n).fun_div (hasDerivAt_id' _) (by positivity)).log (by positivity)).sub_const 1).fun_add ((hasDerivAt_id' _).div_const n)).const_mul L).const_sub X).const_mul n).fun_sub ((hasDerivAt_id' _).mul_const X)
  rw [hder.deriv]
  field_simp
  ring

/-- At the donor concentration n·L/(X + L), the net hole count per area equals n·(X − L·log(1 + X/L)). -/
theorem net_hole_count_at_stationary_donor_concentration (L n X : ℝ) (hL : 0 < L) (hn : 0 < n) (hX : 0 < X) :
    n * (X - L * (log (n / (n * L / (X + L))) - 1 + n * L / (X + L) / n)) - n * L / (X + L) * X = n * (X - L * log (1 + X / L)) := by
  field_simp
  ring

end HoleCountAndSheetResistanceOf
